import Mathlib

/-!
# Smoothing factors of Jacobi and Gauss–Seidel relaxation for the Hartree potential

The Poisson equation for the Hartree potential is discretised with the (2d+1)-point operator in d = dd dimensions. The theorems are algebraic steps from these premises.

Jacobi relaxation with weight w multiplies the error wave exp(iθ·m), m labelling grid points, by the symbol 1−w(1−c), where c is the mean of cos θⱼ. High frequencies have some |θⱼ| ≥ π/2, so −1 ≤ c ≤ (d−1)/d.

Lexicographic Gauss–Seidel has symbol G with |G| = |z|/|2d−z|, where z = Σⱼexp(iθⱼ) = X+iY. For a trial bound t = tt on |G|, 0<t<1, put a = 2dt²/(1−t²) and R = 2dt/(1−t²). Over high frequencies, the largest |z+a| is √(a²+1)+d−1.

The one-dimensional two-grid cycle is two Jacobi sweeps with w = 2/3, then a coarse-grid correction (residual weights 1/4, 1/2, 1/4; linear interpolation). It couples the modes sin(mθ) and sin(m(π−θ)); ss is s = sin²(θ/2).
-/

open Real

namespace SmoothingFactorsOfJacobiAndGauss

/-- At the weight w = 2d/(2d+1), the Jacobi symbol 1 − w/d of the wave θ = (π/2, 0, …, 0) equals (2d−1)/(2d+1). -/
theorem jacobi_symbol_smoothest_high_wave_at_best_weight (dd : ℝ) (hdd : 0 < dd) :
    1 - 2 * dd / (2 * dd + 1) / dd = (2 * dd - 1) / (2 * dd + 1) := by
  field_simp
  ring

/-- At the weight w = 2d/(2d+1), the Jacobi symbol 1 − 2w of the checkerboard wave θ = (π, …, π) equals −(2d−1)/(2d+1). -/
theorem jacobi_symbol_checkerboard_at_best_weight (dd : ℝ) (hdd : 0 < dd) :
    1 - 2 * (2 * dd / (2 * dd + 1)) = (-(2 * dd - 1)) / (2 * dd + 1) := by
  field_simp
  ring

/-- The expression |z|² − t²|2d − z|², whose sign decides the Gauss–Seidel bound |G| ≤ t, equals (1 − t²)(|z + a|² − R²). -/
theorem gauss_seidel_bound_completed_square (dd X Y tt : ℝ) (hdd : 0 < dd) (htt : 0 < tt) (hne : 1 - tt ^ 2 ≠ 0) :
    (1 - tt ^ 2) * ((X + 2 * dd * tt ^ 2 / (1 - tt ^ 2)) ^ 2 + Y ^ 2 - (2 * dd * tt / (1 - tt ^ 2)) ^ 2) = X ^ 2 + Y ^ 2 - tt ^ 2 * ((2 * dd - X) ^ 2 + Y ^ 2) := by
  field_simp
  ring

/-- The radius R and the centre −a of the disc |z + a| ≤ R satisfy R² − a² = 4d²t²/(1 − t²). -/
theorem gauss_seidel_disc_radius_sq_sub_centre_sq (dd tt : ℝ) (hdd : 0 < dd) (htt : 0 < tt) (hne : 1 - tt ^ 2 ≠ 0) :
    (2 * dd * tt / (1 - tt ^ 2)) ^ 2 - (2 * dd * tt ^ 2 / (1 - tt ^ 2)) ^ 2 = 4 * dd ^ 2 * tt ^ 2 / (1 - tt ^ 2) := by
  field_simp
  ring

/-- The expression (R − d + 1)² − 1 − a², which comes from squaring the rim condition √(a² + 1) = R − d + 1, equals the quadratic (3d + 2)t² − 4(d − 1)t + d − 2 after multiplication by (1 − t²)/d. -/
theorem gauss_seidel_squared_rim_condition_is_quadratic (dd tt : ℝ) (hdd : 0 < dd) (htt : 0 < tt) (hne : 1 - tt ^ 2 ≠ 0) :
    (1 - tt ^ 2) * ((2 * dd * tt / (1 - tt ^ 2) - dd + 1) ^ 2 - 1 - (2 * dd * tt ^ 2 / (1 - tt ^ 2)) ^ 2) / dd = (3 * dd + 2) * tt ^ 2 - 4 * (dd - 1) * tt + dd - 2 := by
  field_simp
  ring

/-- With p = 1 − s, the expression s(1 − 4s/3)² + p(1 − 4p/3)² for the trace of the two-grid cycle on a pair of coupled modes equals 1/9 for every s > 0. -/
theorem two_grid_trace_eq_one_ninth (ss : ℝ) (hss : 0 < ss) :
    ss * (1 - 4 * ss / 3) ^ 2 + (1 - ss) * (1 - 4 * (1 - ss) / 3) ^ 2 = 1 / 9 := by
  ring

end SmoothingFactorsOfJacobiAndGauss
